import Mathlib

/-!
# Steady dopant profile ahead of a moving oxide interface: flux and finite-difference decay factors

An oxide interface advances into silicon at constant speed v > 0. A dopant diffuses in one dimension with constant diffusivity D > 0, without field drift or reactions. In the interface frame its concentration c is steady and tends to the bulk value Cb at large distance x ahead. The flux is −D·c′ − v·c, and the excess u = c − Cb obeys D·u″ + v·u′ = 0 (primes denote d/dx). The excess at the interface is ue, taken positive; cx is c at x.

On a mesh of spacing hs moving with the interface, ug, ub, ua are the excesses at nodes j − 1, j, j + 1, in order of increasing x. The mesh Peclet number is p = v·hs/D, and qs is the central scheme's decay factor per cell. The one-sided scheme approximates u′ by (ua − ub)/hs.
-/

open Real

namespace SteadyDopantProfileAheadOfA

/-- For the profile c = Cb + ue·exp(−v·x/D), the sum D·c′ + v·c equals v·Cb at every x > 0. That is, the dopant flux in the interface frame has the constant value −v·Cb. -/
theorem exponential_profile_has_constant_flux (x D v Cb ue cx : ℝ) (hx : 0 < x) (hD : 0 < D) (hv : 0 < v) (hCb : 0 < Cb) (hue : 0 < ue)
    (ecx : cx = Cb + ue * exp ((-v) * x / D)) :
    D * deriv (fun x ↦ Cb + ue * exp ((-v) * x / D)) x + v * cx = v * Cb := by
  subst ecx
  have hder : HasDerivAt (fun x ↦ Cb + ue * exp ((-v) * x / D)) _ x :=
    ((((hasDerivAt_id' _).const_mul (-v)).div_const D).exp.const_mul ue).const_add Cb
  rw [hder.deriv]
  field_simp
  ring

/-- The central-difference expression for D·u″ + v·u′, multiplied by hs²/D, equals (1 + p/2)·ua − 2·ub + (1 − p/2)·ug, where p = v·hs/D. -/
theorem central_difference_in_peclet_form (D v hs ua ub ug : ℝ) (hD : 0 < D) (hv : 0 < v) (hhs : 0 < hs) :
    hs ^ 2 / D * (D * (ua - 2 * ub + ug) / hs ^ 2 + v * (ua - ug) / (2 * hs)) = (1 + v * hs / (2 * D)) * ua - 2 * ub + (1 - v * hs / (2 * D)) * ug := by
  field_simp
  ring

/-- The factor qs = (1 − p/2)/(1 + p/2), with p = v·hs/D, satisfies the characteristic equation of the central scheme, D·(qs² − 2·qs + 1)/hs² = −v·(qs² − 1)/(2·hs). -/
theorem central_decay_factor_solves_characteristic_equation (D v hs qs : ℝ) (hD : 0 < D) (hv : 0 < v) (hhs : 0 < hs)
    (eqs : qs = (1 - v * hs / (2 * D)) / (1 + v * hs / (2 * D))) :
    D * (qs ^ 2 - 2 * qs + 1) / hs ^ 2 = (-v) * (qs ^ 2 - 1) / (2 * hs) := by
  subst eqs
  field_simp
  ring

/-- For every mesh Peclet number p > 0, the factor r = 1/(1 + p) satisfies the characteristic equation of the one-sided scheme, (1 + p)·r² + 1 = (2 + p)·r. -/
theorem one_sided_decay_factor_solves_characteristic_equation (p : ℝ) (hp : 0 < p) :
    (1 + p) * (1 / (1 + p)) ^ 2 + 1 = (2 + p) * (1 / (1 + p)) := by
  field_simp
  ring

end SteadyDopantProfileAheadOfA
